import Mathlib

/-!
# Replacing ⟨p⁴⟩ by ⟨p²⟩² in the relativistic electron gas

A homogeneous, spin-unpolarised, non-interacting electron gas at zero temperature fills all momentum states up to the Fermi momentum q. Averaged over this sphere, p² gives 3q²/5 and p⁴ gives 3q⁴/7. The leading relativistic correction to the kinetic energy needs ⟨p⁴⟩, and the theorems concern the error made by using ⟨p²⟩² in its place.

The variable x is the Fermi momentum divided by mc, with m the electron mass and c the speed of light. The electron density n is proportional to x³. To leading order, relativity lowers the kinetic energy, relative to its non-relativistic value, by the fraction 5x²/28; with the replacement the fraction is 3x²/20. The replacement makes the energy per electron too high by 3x⁴/350 in units of mc².
-/

open Real

namespace ReplacingPByPInThe

/-- The variance of p² over the filled Fermi sphere, ⟨p⁴⟩ − ⟨p²⟩², is 12q⁴/175. -/
theorem variance_of_squared_momentum (q : ℝ) (hq : 0 < q) :
    3 * q ^ 4 / 7 - (3 * q ^ 2 / 5) ^ 2 = 12 * q ^ 4 / 175 := by
  ring

/-- For an excess energy per electron of 3x⁴/350 in units of mc², the excess pressure divided by n mc² is 2x⁴/175. -/
theorem excess_pressure_from_excess_energy (x : ℝ) (hx : 0 < x) :
    x ^ 3 * deriv (fun x ↦ 3 * x ^ 4 / 350) x / (3 * x ^ 2) = 2 * x ^ 4 / 175 := by
  have hder : HasDerivAt (fun x ↦ 3 * x ^ 4 / 350) _ x :=
    (((hasDerivAt_id' _).fun_pow 4).const_mul 3).div_const 350
  rw [hder.deriv]
  field_simp
  ring

/-- The replacement loses 4/25 of the leading relativistic correction to the kinetic energy, whatever the value of x. -/
theorem lost_fraction_of_relativistic_correction (x : ℝ) (hx : 0 < x) :
    1 - 3 * x ^ 2 / 20 / (5 * x ^ 2 / 28) = 4 / 25 := by
  field_simp
  ring

/-- The correct leading fractional reduction of the kinetic energy exceeds the one found with the replacement by x²/35. -/
theorem difference_of_kinetic_energy_reductions (x : ℝ) (hx : 0 < x) :
    5 * x ^ 2 / 28 - 3 * x ^ 2 / 20 = x ^ 2 / 35 := by
  ring

end ReplacingPByPInThe
